import Mathlib

/-!
# Relative change of an inner-spacer length with permittivity and capacitance slope

In a stack of nanosheets, each sheet has one gate slab that faces the epitaxy through an inner spacer on each side. Slab and epitaxy are treated as parallel plates with a uniform field between them, and the slabs are connected in parallel. The capacitance between gate and epitaxy on one side, divided by the vacuum permittivity, is then a straight line in the number of sheets, with slope gg, which is a length. The relative permittivity of the spacer is ep, the metal height of a slab is tg and its width is w. All four quantities are positive. The spacer length, measured from slab to epitaxy, is ep · tg · w / gg.
-/

open Real

namespace RelativeChangeOfAnInnerSpacer

/-- The derivative of the logarithm of the spacer length with respect to the relative permittivity, at fixed slope and slab dimensions, is one divided by the relative permittivity. -/
theorem deriv_log_spacer_length_wrt_permittivity (ep w tg gg : ℝ) (hep : 0 < ep) (hw : 0 < w) (htg : 0 < tg) (hgg : 0 < gg) :
    deriv (fun ep ↦ log (ep * tg * w / gg)) ep = 1 / ep := by
  have hder : HasDerivAt (fun ep ↦ log (ep * tg * w / gg)) _ ep :=
    ((((hasDerivAt_id' _).mul_const tg).mul_const w).div_const gg).log (by positivity)
  rw [hder.deriv]
  field_simp

/-- The derivative of the logarithm of the spacer length with respect to the slope, at fixed relative permittivity and slab dimensions, is minus one divided by the slope. -/
theorem deriv_log_spacer_length_wrt_slope (ep w tg gg : ℝ) (hep : 0 < ep) (hw : 0 < w) (htg : 0 < tg) (hgg : 0 < gg) :
    deriv (fun gg ↦ log (ep * tg * w / gg)) gg = (-1) / gg := by
  have hder : HasDerivAt (fun gg ↦ log (ep * tg * w / gg)) _ gg :=
    ((hasDerivAt_const _ (ep * tg * w)).fun_div (hasDerivAt_id' _) (by positivity)).log (by positivity)
  rw [hder.deriv]
  field_simp
  ring

end RelativeChangeOfAnInnerSpacer
